import Mathlib

/-!
# Auger parameter shifts between silicon and its oxide

The Si 2p binding energy b and the KLL Auger kinetic energy a are compared in silicon (A) and its oxide (B). With q core holes, the relaxed energy is a core energy plus q·v − q²·r; v is the unrelaxed environment's contribution to b, and r the relaxation coefficient. The core energies cN (no hole), cL (2p), cK (1s) and cLL (two 2p) are common to both solids.

Changes from silicon to oxide are vK and vL in v for 1s and 2p (vL for both if vK is absent), rr in r, cc in the coefficient of an added q³ term, au and a3 in a, bu and b3 in b. In the film-charging theorem, vL and vK are instead the changes in b and a, and f is the charging shift. Readings in silicon and oxide are m1, m2 (b) and n1, n2 (a).
-/

open Real

namespace AugerParameterShiftsBetweenSiliconAnd

/-- The shift in Auger kinetic energy from silicon to oxide is minus the initial-state shift plus three times the change in relaxation energy. -/
theorem auger_energy_shift (vA vB rA rB cK cLL aA aB : ℝ) (eaA : aA = cK + vA - rA - (cLL + 2 * vA - 4 * rA))
    (eaB : aB = cK + vB - rB - (cLL + 2 * vB - 4 * rB)) :
    aB - aA = (-(vB - vA)) + 3 * (rB - rA) := by
  subst eaB eaA
  ring

/-- The Auger parameter, the sum of Auger kinetic energy and binding energy, changes by twice the change in relaxation energy. -/
theorem auger_parameter_shift_eq_twice_relaxation_shift (vA vB rA rB cN cL cK cLL aA aB bA bB : ℝ)
    (eaA : aA = cK + vA - rA - (cLL + 2 * vA - 4 * rA))
    (eaB : aB = cK + vB - rB - (cLL + 2 * vB - 4 * rB)) (ebA : bA = cL + vA - rA - cN)
    (ebB : bB = cL + vB - rB - cN) :
    aB + bB - (aA + bA) = 2 * (rB - rA) := by
  subst ebB ebA eaB eaA
  ring

/-- The binding energy shift plus half the Auger parameter shift equals the initial-state shift. -/
theorem initial_state_shift_from_binding_and_auger_parameter (vA vB rA rB cN cL cK cLL aA aB bA bB : ℝ)
    (eaA : aA = cK + vA - rA - (cLL + 2 * vA - 4 * rA))
    (eaB : aB = cK + vB - rB - (cLL + 2 * vB - 4 * rB)) (ebA : bA = cL + vA - rA - cN)
    (ebB : bB = cL + vB - rB - cN) :
    bB - bA + (aB + bB - (aA + bA)) / 2 = vB - vA := by
  subst ebB ebA eaB eaA
  ring

/-- If the 1s and 2p levels have different initial-state shifts, the Auger parameter shift is twice the change in relaxation energy plus the 1s shift minus the 2p shift. -/
theorem auger_parameter_shift_with_unequal_level_shifts (vK vL rr au bu : ℝ) (eau : au = vK - rr - (2 * vL - 4 * rr)) (ebu : bu = vL - rr) :
    au + bu = 2 * rr + vK - vL := by
  subst ebu eau
  ring

/-- With unequal initial-state shifts, the binding energy shift plus half the Auger parameter shift equals the mean of the 1s and 2p initial-state shifts. -/
theorem binding_plus_half_auger_parameter_shift_eq_mean_level_shift (vK vL rr au bu : ℝ) (eau : au = vK - rr - (2 * vL - 4 * rr)) (ebu : bu = vL - rr) :
    bu + (au + bu) / 2 = (vK + vL) / 2 := by
  subst ebu eau
  ring

/-- With a cubic term in the number of core holes, the Auger parameter shift is twice the change in the quadratic coefficient r minus six times the change in the cubic coefficient. -/
theorem auger_parameter_shift_with_cubic_term (vL rr cc a3 b3 : ℝ) (ea3 : a3 = vL - rr + cc - (2 * vL - 4 * rr + 8 * cc))
    (eb3 : b3 = vL - rr + cc) :
    a3 + b3 = 2 * rr - 6 * cc := by
  subst eb3 ea3
  ring

/-- With a cubic term in the number of core holes, the binding energy shift plus half the Auger parameter shift equals the initial-state shift minus twice the change in the cubic coefficient. -/
theorem binding_plus_half_auger_parameter_shift_with_cubic_term (vL rr cc a3 b3 : ℝ) (ea3 : a3 = vL - rr + cc - (2 * vL - 4 * rr + 8 * cc))
    (eb3 : b3 = vL - rr + cc) :
    b3 + (a3 + b3) / 2 = vL - 2 * cc := by
  subst eb3 ea3
  ring

/-- If the environment has not relaxed around the 1s hole before the Auger decay but is relaxed in the final state, the Auger parameter shift is three times the change in relaxation energy. -/
theorem auger_parameter_shift_with_unscreened_initial_hole (vL rr : ℝ) :
    vL - (2 * vL - 4 * rr) + (vL - rr) = 3 * rr := by
  ring

/-- If charging raises the binding energy shift by f and lowers the Auger energy shift by f, the initial-state shift inferred from them rises by f. -/
theorem inferred_initial_state_shift_under_film_charging (vK vL f : ℝ) :
    (3 * (vL + f) + (vK - f)) / 2 = (3 * vL + vK) / 2 + f := by
  ring

/-- The squares of the partial derivatives of the inferred initial-state shift with respect to the four energy readings add up to 5. -/
theorem sum_sq_sensitivities_initial_state_shift (m1 m2 n1 n2 : ℝ) :
    (deriv (fun m1 ↦ (3 * (m2 - m1) + (n2 - n1)) / 2) m1) ^ 2 + (deriv (fun m2 ↦ (3 * (m2 - m1) + (n2 - n1)) / 2) m2) ^ 2 + (deriv (fun n1 ↦ (3 * (m2 - m1) + (n2 - n1)) / 2) n1) ^ 2 + (deriv (fun n2 ↦ (3 * (m2 - m1) + (n2 - n1)) / 2) n2) ^ 2 = 5 := by
  have hder1 : HasDerivAt (fun m1 ↦ (3 * (m2 - m1) + (n2 - n1)) / 2) _ m1 :=
    ((((hasDerivAt_id' _).const_sub m2).const_mul 3).add_const (n2 - n1)).div_const 2
  have hder2 : HasDerivAt (fun m2 ↦ (3 * (m2 - m1) + (n2 - n1)) / 2) _ m2 :=
    ((((hasDerivAt_id' _).sub_const m1).const_mul 3).add_const (n2 - n1)).div_const 2
  have hder3 : HasDerivAt (fun n1 ↦ (3 * (m2 - m1) + (n2 - n1)) / 2) _ n1 :=
    (((hasDerivAt_id' _).const_sub n2).const_add (3 * (m2 - m1))).div_const 2
  have hder4 : HasDerivAt (fun n2 ↦ (3 * (m2 - m1) + (n2 - n1)) / 2) _ n2 :=
    (((hasDerivAt_id' _).sub_const n1).const_add (3 * (m2 - m1))).div_const 2
  rw [hder1.deriv, hder2.deriv, hder3.deriv, hder4.deriv]
  ring

/-- The squares of the partial derivatives of the inferred change in relaxation energy with respect to the four energy readings add up to 1. -/
theorem sum_sq_sensitivities_relaxation_shift (m1 m2 n1 n2 : ℝ) :
    (deriv (fun m1 ↦ (m2 - m1 + (n2 - n1)) / 2) m1) ^ 2 + (deriv (fun m2 ↦ (m2 - m1 + (n2 - n1)) / 2) m2) ^ 2 + (deriv (fun n1 ↦ (m2 - m1 + (n2 - n1)) / 2) n1) ^ 2 + (deriv (fun n2 ↦ (m2 - m1 + (n2 - n1)) / 2) n2) ^ 2 = 1 := by
  have hder1 : HasDerivAt (fun m1 ↦ (m2 - m1 + (n2 - n1)) / 2) _ m1 :=
    (((hasDerivAt_id' _).const_sub m2).add_const (n2 - n1)).div_const 2
  have hder2 : HasDerivAt (fun m2 ↦ (m2 - m1 + (n2 - n1)) / 2) _ m2 :=
    (((hasDerivAt_id' _).sub_const m1).add_const (n2 - n1)).div_const 2
  have hder3 : HasDerivAt (fun n1 ↦ (m2 - m1 + (n2 - n1)) / 2) _ n1 :=
    (((hasDerivAt_id' _).const_sub n2).const_add (m2 - m1)).div_const 2
  have hder4 : HasDerivAt (fun n2 ↦ (m2 - m1 + (n2 - n1)) / 2) _ n2 :=
    (((hasDerivAt_id' _).sub_const n1).const_add (m2 - m1)).div_const 2
  rw [hder1.deriv, hder2.deriv, hder3.deriv, hder4.deriv]
  ring

end AugerParameterShiftsBetweenSiliconAnd
